import Mathlib

/-!
# The σ, π and δ levels of a d electron near one point charge

An electron occupies five d orbitals sharing a normalised radial function f(r). A point charge −Ze, with Z > 0, sits at distance R from the nucleus. In first-order perturbation theory it gives three energy levels: ls (σ, m = 0, one orbital), lp (π, |m| = 1, two orbitals) and ld (δ, |m| = 2, two orbitals), where m is the magnetic quantum number about the axis through the charge.

J0, J2 and J4 are the positive energies K·I₀, K·I₂ and K·I₄. Here K = Ze²/(4πε₀) and Iₖ = ∫₀^∞ [min(r,R)ᵏ / max(r,R)ᵏ⁺¹] f² r² dr.

The theorems take as premises the level formulas from the Legendre expansion of the Coulomb potential:
ls = J0 + 2·J2/7 + 2·J4/7,
lp = J0 + J2/7 − 4·J4/21,
ld = J0 − 2·J2/7 + J4/21.
-/

open Real

namespace TheAndLevelsOfAD

/-- The combination 3·ls − 4·lp + ld of the σ, π and δ energies equals (5/3)·J4. The contributions of J0 and J2 cancel. -/
theorem level_combination_depends_only_on_fourth_order_term (J0 J2 J4 ld lp ls : ℝ) (hJ0 : 0 < J0) (hJ2 : 0 < J2) (hJ4 : 0 < J4)
    (eld : ld = J0 - 2 * J2 / 7 + J4 / 21) (elp : lp = J0 + J2 / 7 - 4 * J4 / 21)
    (els : ls = J0 + 2 * J2 / 7 + 2 * J4 / 7) :
    3 * ls - 4 * lp + ld = 5 * J4 / 3 := by
  subst els elp eld
  ring

/-- The mean of the σ, π and δ energies, weighted by their degeneracies 1, 2 and 2, equals the monopole term J0. -/
theorem mean_of_five_orbital_energies_eq_monopole_term (J0 J2 J4 ld lp ls : ℝ) (hJ0 : 0 < J0) (hJ2 : 0 < J2) (hJ4 : 0 < J4)
    (eld : ld = J0 - 2 * J2 / 7 + J4 / 21) (elp : lp = J0 + J2 / 7 - 4 * J4 / 21)
    (els : ls = J0 + 2 * J2 / 7 + 2 * J4 / 7) :
    (ls + 2 * lp + 2 * ld) / 5 = J0 := by
  subst els elp eld
  ring

end TheAndLevelsOfAD
